import Mathlib

/-!
# Site disorder moments and the weak-screening identity in a random binary alloy

In a random alloy AₓB₁₋ₓ, each lattice site independently holds A with probability x and B with probability 1 − x. The occupation fluctuation ξ of a site equals 1 − x for A and −x for B. It multiplies the difference Δv of the two site potentials in the disorder potential.

In a free-electron metal with empty-core potentials and linear Thomas–Fermi screening, the squared form factor |Δv|² contains the screening factor w = λ⁴/(y² + λ²)². Here y = q/(2k_F) and λ = κ/(2k_F), with q the wave-number transfer, k_F the Fermi wave number and κ the inverse screening length. The variable t = λ²/y² gives w = (λ⁴/y⁴)/(1 + t)². The theorems are algebraic identities, stated for x > 0 and t > 0.
-/

open Real

namespace SiteDisorderMomentsAndTheWeak

/-- The occupation fluctuation ξ, equal to 1 − x with probability x and −x with probability 1 − x, has mean zero. -/
theorem occupation_fluctuation_mean_zero (x : ℝ) (hx : 0 < x) :
    x * (1 - x) + (1 - x) * (-x) = 0 := by
  ring

/-- The mean square of the occupation fluctuation ξ of a site is x(1 − x). -/
theorem occupation_fluctuation_second_moment (x : ℝ) (hx : 0 < x) :
    x * (1 - x) ^ 2 + (1 - x) * x ^ 2 = x * (1 - x) := by
  ring

/-- The mean cube of the occupation fluctuation ξ of a site is x(1 − x)(1 − 2x). -/
theorem occupation_fluctuation_third_moment (x : ℝ) (hx : 0 < x) :
    x * (1 - x) ^ 3 + (1 - x) * (-x) ^ 3 = x * (1 - x) * (1 - 2 * x) := by
  ring

/-- For t = λ²/y² > 0, the factor 1/(1 + t)² in the screening factor w equals 1 − 2t plus the exact remainder t²(3 + 2t)/(1 + t)². -/
theorem weak_screening_expansion_with_exact_remainder (t : ℝ) (ht : 0 < t) :
    1 / (1 + t) ^ 2 = 1 - 2 * t + t ^ 2 * (3 + 2 * t) / (1 + t) ^ 2 := by
  field_simp
  ring

end SiteDisorderMomentsAndTheWeak
